import Mathlib

/-!
# Site occupancy and Henry's law for hydrogen molecules in silica

H₂ dissolves in rigid interstitial sites of silica, in equilibrium with an ideal gas at fixed temperature. Each site is empty or holds one molecule, and molecules on different sites do not interact. P is the hydrogen partial pressure. An empty site has statistical weight 1 and an occupied site has weight z = P/a, where a is the half-filling pressure of that kind of site. The mean occupancy is z/(1 + z).

With two kinds of sites, n1 and n2 are their numbers per volume, and a and b are their respective half-filling pressures. The concentration of dissolved hydrogen is the sum, over both kinds, of site density times occupancy. The quantities a, b, n1 and n2 are positive.
-/

open Real

namespace SiteOccupancyAndHenrySLaw

/-- At positive hydrogen partial pressure P, the occupancy z/(1 + z) with z = P/a equals P/(P + a). -/
theorem occupancy_in_terms_of_pressure (a P : ℝ) (ha : 0 < a) (hP : 0 < P) :
    P / a / (1 + P / a) = P / (P + a) := by
  field_simp
  ring

/-- For two kinds of sites, the derivative of the concentration n1·P/(P + a) + n2·P/(P + b) with respect to the partial pressure P is n1/a + n2/b at P = 0. -/
theorem two_site_kinds_concentration_slope_at_zero_pressure (a b n1 n2 : ℝ) (ha : 0 < a) (hb : 0 < b) (hn1 : 0 < n1) (hn2 : 0 < n2) (hne : 0 + a ≠ 0)
    (hne1 : 0 + b ≠ 0) :
    deriv (fun P ↦ n1 * P / (P + a) + n2 * P / (P + b)) 0 = n1 / a + n2 / b := by
  have hder : HasDerivAt (fun P ↦ n1 * P / (P + a) + n2 * P / (P + b)) _ 0 :=
    (((hasDerivAt_id' _).const_mul n1).fun_div ((hasDerivAt_id' _).add_const a) (by positivity)).fun_add (((hasDerivAt_id' _).const_mul n2).fun_div ((hasDerivAt_id' _).add_const b) (by positivity))
  rw [hder.deriv]
  field_simp
  ring

end SiteOccupancyAndHenrySLaw
